import Mathlib

/-!
# Misfit dislocation spacing between two crystalline layers

Two crystalline layers meet at a flat interface. Along one in-plane direction their relaxed lattice planes have the spacings u in layer 1 and v in layer 2, with u < v. Planes are matched one to one where possible, and the surplus planes of layer 1 end at misfit dislocations. Each dislocation ends k planes, all with the same sign, so its Burgers component along this direction is k·u measured in layer 1 and k·v measured in layer 2. If both layers are relaxed away from the interface, plane counting gives the mean dislocation spacing k·u·v/(v − u). The misfit is (v − u)/u referred to layer 1 and (v − u)/v referred to layer 2. Layer 1 may keep a uniform in-plane strain x, which changes its plane spacing to u(1 + x), while layer 2 stays relaxed. The symbol y is the misfit referred to layer 1, with x below y.
-/

open Real

namespace MisfitDislocationSpacingBetweenTwoCrystalline

/-- The Burgers component measured in layer 1, divided by the misfit referred to layer 2, equals the mean dislocation spacing of the relaxed layers. -/
theorem burgers_layer_one_div_misfit_layer_two_eq_spacing (u v k : ℝ) (hu : 0 < u) (hv : 0 < v) (hk : 0 < k) (hne : (v - u) / v ≠ 0)
    (hne1 : v - u ≠ 0) :
    k * u / ((v - u) / v) = k * u * v / (v - u) := by
  field_simp

/-- The Burgers component measured in layer 2, divided by the misfit referred to layer 1, equals the mean dislocation spacing of the relaxed layers. -/
theorem burgers_layer_two_div_misfit_layer_one_eq_spacing (u v k : ℝ) (hu : 0 < u) (hv : 0 < v) (hk : 0 < k) (hne : (v - u) / u ≠ 0)
    (hne1 : v - u ≠ 0) :
    k * v / ((v - u) / u) = k * u * v / (v - u) := by
  field_simp

/-- If the Burgers component and the misfit are both taken from layer 1, their quotient is the relaxed dislocation spacing minus one Burgers component of layer 1. -/
theorem burgers_div_misfit_layer_one_eq_spacing_sub_burgers (u v k : ℝ) (hu : 0 < u) (hv : 0 < v) (hk : 0 < k) (hne : (v - u) / u ≠ 0)
    (hne1 : v - u ≠ 0) :
    k * u / ((v - u) / u) = k * u * v / (v - u) - k * u := by
  field_simp
  ring

/-- If the Burgers component and the misfit are both taken from layer 2, their quotient is the relaxed dislocation spacing plus one Burgers component of layer 2. -/
theorem burgers_div_misfit_layer_two_eq_spacing_add_burgers (u v k : ℝ) (hu : 0 < u) (hv : 0 < v) (hk : 0 < k) (hne : (v - u) / v ≠ 0)
    (hne1 : v - u ≠ 0) :
    k * v / ((v - u) / v) = k * u * v / (v - u) + k * v := by
  field_simp
  ring

/-- With layer 1 strained by x, the mean length per surplus plane equals v(1 + x) divided by the difference between the misfit referred to layer 1 and the strain. -/
theorem strained_surplus_plane_length_eq_misfit_form (x u v : ℝ) (hx : 0 < x) (hu : 0 < u) (hv : 0 < v) (hne : v - u * (1 + x) ≠ 0)
    (hne1 : (v - u) / u - x ≠ 0) :
    u * (1 + x) * v / (v - u * (1 + x)) = v * (1 + x) / ((v - u) / u - x) := by
  grind

/-- The ratio of the strained to the relaxed dislocation spacing has the derivative 1 + 1/y with respect to the strain, taken at zero strain. -/
theorem deriv_spacing_ratio_at_zero_strain (y : ℝ) (hy : 0 < y) (hne : y - 0 ≠ 0) :
    deriv (fun x ↦ (1 + x) * y / (y - x)) 0 = 1 + 1 / y := by
  have hder : HasDerivAt (fun x ↦ (1 + x) * y / (y - x)) _ 0 :=
    (((hasDerivAt_id' _).const_add 1).mul_const y).fun_div ((hasDerivAt_id' _).const_sub y) (by positivity)
  rw [hder.deriv]
  field_simp
  ring

/-- The ratio of the strained to the relaxed dislocation spacing is the sum of the constant −y and the term y(1 + y)/(y − x). -/
theorem spacing_ratio_eq_constant_add_reciprocal_term (x y : ℝ) (hx : 0 < x) (hy : 0 < y) (hne : y - x ≠ 0) :
    (1 + x) * y / (y - x) = (-y) + y * (1 + y) / (y - x) := by
  field_simp
  ring

end MisfitDislocationSpacingBetweenTwoCrystalline
